import Mathlib

/-!
# Energies of a Relaxing Defect Centre with Zero, One or Two Electrons

A defect centre in a semiconductor holds n = 0, 1 or 2 electrons and is then positive, neutral or negative. Its energy is modelled as n·a − n·v·x + k·x²/2, plus u if n = 2, where x is a single classical lattice coordinate. Here a is the one-electron level at x = 0, u > 0 the repulsion of two electrons at fixed x, v > 0 the coupling to the lattice and k > 0 the stiffness, the same for all n. Energy zero is the band edge to which an ionised electron goes, and different centres do not interact. The relaxed centres sit at x = 0, v/k and 2v/k, with energies m0, m1 and m2 for n = 0, 1 and 2. The energy w = v²/(2k) is the lowering of the neutral centre's energy by relaxation from x = 0.
-/

open Real

namespace EnergiesOfARelaxingDefectCentre

/-- The derivative of the neutral centre's energy with respect to x is zero at x = v/k. -/
theorem neutral_centre_stationary_at_v_div_k (a v k : ℝ) (hv : 0 < v) (hk : 0 < k) :
    deriv (fun x ↦ a - v * x + k * x ^ 2 / 2) (v / k) + v = v := by
  have hder : HasDerivAt (fun x ↦ a - v * x + k * x ^ 2 / 2) _ (v / k) :=
    (((hasDerivAt_id' _).const_mul v).const_sub a).fun_add ((((hasDerivAt_id' _).fun_pow 2).const_mul k).div_const 2)
  rw [hder.deriv]
  grind

/-- The derivative of the negative centre's energy with respect to x is zero at x = 2v/k. -/
theorem negative_centre_stationary_at_two_v_div_k (a u v k : ℝ) (hu : 0 < u) (hv : 0 < v) (hk : 0 < k) :
    deriv (fun x ↦ 2 * a + u - 2 * v * x + k * x ^ 2 / 2) (2 * v / k) + v = v := by
  have hder : HasDerivAt (fun x ↦ 2 * a + u - 2 * v * x + k * x ^ 2 / 2) _ (2 * v / k) :=
    (((hasDerivAt_id' _).const_mul (2 * v)).const_sub (2 * a + u)).fun_add ((((hasDerivAt_id' _).fun_pow 2).const_mul k).div_const 2)
  rw [hder.deriv]
  grind

/-- The relaxed neutral centre has the energy a − w. -/
theorem neutral_centre_relaxed_energy (a v k m1 w : ℝ) (hv : 0 < v) (hk : 0 < k)
    (em1 : m1 = a - v * (v / k) + k * (v / k) ^ 2 / 2) (ew : w = v ^ 2 / (2 * k)) :
    m1 = a - w := by
  subst ew em1
  field_simp
  ring

/-- The relaxed negative centre has the energy 2a + u − 4w. -/
theorem negative_centre_relaxed_energy (a u v k m2 w : ℝ) (hu : 0 < u) (hv : 0 < v) (hk : 0 < k)
    (em2 : m2 = 2 * a + u - 2 * v * (2 * v / k) + k * (2 * v / k) ^ 2 / 2)
    (ew : w = v ^ 2 / (2 * k)) :
    m2 = 2 * a + u - 4 * w := by
  subst ew em2
  field_simp
  ring

/-- Turning two relaxed neutral centres into a relaxed positive and a relaxed negative one costs the energy u − 2w. -/
theorem relaxed_charge_separation_cost (a u v k m0 m1 m2 w : ℝ) (hu : 0 < u) (hv : 0 < v) (hk : 0 < k)
    (em0 : m0 = k * 0 ^ 2 / 2) (em1 : m1 = a - v * (v / k) + k * (v / k) ^ 2 / 2)
    (em2 : m2 = 2 * a + u - 2 * v * (2 * v / k) + k * (2 * v / k) ^ 2 / 2)
    (ew : w = v ^ 2 / (2 * k)) :
    m2 + m0 - 2 * m1 = u - 2 * w := by
  subst ew em2 em1 em0
  field_simp
  ring

/-- At the relaxed position of the neutral centre, x = v/k, the positive centre has an energy w above its own relaxed energy. -/
theorem positive_centre_excess_energy_at_neutral_position (v k m0 w : ℝ) (hv : 0 < v) (hk : 0 < k) (em0 : m0 = k * 0 ^ 2 / 2)
    (ew : w = v ^ 2 / (2 * k)) :
    k * (v / k) ^ 2 / 2 - m0 = w := by
  subst ew em0
  field_simp
  ring

/-- At the relaxed position of the negative centre, x = 2v/k, the neutral centre has an energy w above its own relaxed energy. -/
theorem neutral_centre_excess_energy_at_negative_position (a v k m1 w : ℝ) (hv : 0 < v) (hk : 0 < k)
    (em1 : m1 = a - v * (v / k) + k * (v / k) ^ 2 / 2) (ew : w = v ^ 2 / (2 * k)) :
    a - v * (2 * v / k) + k * (2 * v / k) ^ 2 / 2 - m1 = w := by
  subst ew em1
  field_simp
  ring

/-- Ionising the neutral centre to the band edge, with the lattice relaxed before and after, takes the energy w − a. -/
theorem neutral_centre_thermal_ionisation_energy (a v k m0 m1 w : ℝ) (hv : 0 < v) (hk : 0 < k) (em0 : m0 = k * 0 ^ 2 / 2)
    (em1 : m1 = a - v * (v / k) + k * (v / k) ^ 2 / 2) (ew : w = v ^ 2 / (2 * k)) :
    m0 - m1 = w - a := by
  subst ew em1 em0
  field_simp
  ring

/-- Taking one electron from the negative centre to the band edge, with the lattice relaxed before and after, takes the energy 3w − u − a. -/
theorem negative_centre_thermal_ionisation_energy (a u v k m1 m2 w : ℝ) (hu : 0 < u) (hv : 0 < v) (hk : 0 < k)
    (em1 : m1 = a - v * (v / k) + k * (v / k) ^ 2 / 2)
    (em2 : m2 = 2 * a + u - 2 * v * (2 * v / k) + k * (2 * v / k) ^ 2 / 2)
    (ew : w = v ^ 2 / (2 * k)) :
    m1 - m2 = 3 * w - u - a := by
  subst ew em2 em1
  field_simp
  ring

/-- Transferring an electron between two relaxed neutral centres, with both lattices frozen at x = v/k, costs the energy u. -/
theorem frozen_charge_separation_cost (a u v k m1 : ℝ) (hu : 0 < u) (hv : 0 < v) (hk : 0 < k)
    (em1 : m1 = a - v * (v / k) + k * (v / k) ^ 2 / 2) :
    2 * a + u - 2 * v * (v / k) + k * (v / k) ^ 2 / 2 + k * (v / k) ^ 2 / 2 - 2 * m1 = u := by
  subst em1
  ring

/-- Transferring an electron from a relaxed negative to a relaxed positive centre, with the lattices frozen at x = 2v/k and x = 0, costs the energy 4w − u. -/
theorem frozen_transfer_back_cost (a u v k m0 m2 w : ℝ) (hu : 0 < u) (hv : 0 < v) (hk : 0 < k) (em0 : m0 = k * 0 ^ 2 / 2)
    (em2 : m2 = 2 * a + u - 2 * v * (2 * v / k) + k * (2 * v / k) ^ 2 / 2)
    (ew : w = v ^ 2 / (2 * k)) :
    a - v * 0 + k * 0 ^ 2 / 2 + (a - v * (2 * v / k) + k * (2 * v / k) ^ 2 / 2) - m0 - m2 = 4 * w - u := by
  subst ew em2 em0
  ring

/-- The relaxed energy of the neutral centre minus half that of the negative centre is −(u − 2w)/2. -/
theorem neutral_energy_minus_half_negative_energy (a u v k m1 m2 w : ℝ) (hu : 0 < u) (hv : 0 < v) (hk : 0 < k)
    (em1 : m1 = a - v * (v / k) + k * (v / k) ^ 2 / 2)
    (em2 : m2 = 2 * a + u - 2 * v * (2 * v / k) + k * (2 * v / k) ^ 2 / 2)
    (ew : w = v ^ 2 / (2 * k)) :
    m1 - m2 / 2 = (-(u - 2 * w)) / 2 := by
  subst ew em2 em1
  field_simp
  ring

end EnergiesOfARelaxingDefectCentre
